import Mathlib

/-!
# Misfit strain sharing in a free Si/SiGe stack

A long segment of a symmetric stack of Si and SiGe layers is free of external forces. The layers are coherent along the length, linear elastic and slightly strained. Es and Eg are the Young's moduli of Si and SiGe along the length, ts and tg the total thicknesses of all Si and all SiGe layers. The misfit f is the fraction by which stress-free SiGe is longer than stress-free Si. The strain of the Si along the length is u, that of the SiGe u − f. Where the Poisson ratio nu appears, both materials are isotropic and share it.

In a narrow segment, stress acts along the length only. In the interior of a wide segment, coherent in both in-plane directions, the two in-plane stresses are equal, and E/(1 − nu) replaces each modulus E. Energies are per unit length and width, for the narrow segment.
-/

open Real

namespace MisfitStrainSharingInAFree

/-- The elastic energy is Eg·tg·f²/2 at the length of stress-free Si and Es·ts·Eg·tg·f²/(2(Es·ts + Eg·tg)) at the equilibrium length. The fraction released between the two is Eg·tg/(Es·ts + Eg·tg). -/
theorem released_fraction_of_elastic_energy (f Es Eg ts tg : ℝ) (hf : 0 < f) (hEs : 0 < Es) (hEg : 0 < Eg) (hts : 0 < ts)
    (htg : 0 < tg) :
    1 - Es * ts * Eg * tg * f ^ 2 / (2 * (Es * ts + Eg * tg)) / (Eg * tg * f ^ 2 / 2) = Eg * tg / (Es * ts + Eg * tg) := by
  field_simp
  ring

/-- The formula for the Si strain along the length gives the same value with the wide-segment moduli Es/(1 − nu) and Eg/(1 − nu) as with Es and Eg. -/
theorem si_strain_same_in_wide_and_narrow_segment (f Es Eg ts tg nu : ℝ) (hf : 0 < f) (hEs : 0 < Es) (hEg : 0 < Eg) (hts : 0 < ts)
    (htg : 0 < tg) (hnu : 0 < nu) (hne : Es / (1 - nu) * ts + Eg / (1 - nu) * tg ≠ 0)
    (hne1 : 1 - nu ≠ 0) :
    f * Eg / (1 - nu) * tg / (Es / (1 - nu) * ts + Eg / (1 - nu) * tg) = f * Eg * tg / (Es * ts + Eg * tg) := by
  field_simp

/-- In the narrow segment, the relative width changes of SiGe and Si, f − nu(u − f) and −nu·u, both measured from the stress-free Si width, differ by (1 + nu)f. -/
theorem width_mismatch_of_sige_and_si (f u nu : ℝ) (hf : 0 < f) (hu : 0 < u) (hnu : 0 < nu) :
    f - nu * (u - f) - (-nu) * u = (1 + nu) * f := by
  ring

end MisfitStrainSharingInAFree
